import Mathlib

/-!
# Conductance and transmission of a barrier in a Luttinger liquid

Spinless electrons in an infinite Luttinger liquid meet one barrier (ħ = kB = 1).

For a weak barrier, Ks is the Luttinger parameter and fs is defined by the net backscattering rate J = fs·E/(2π), where E = Ks·eU at small bias U. The phase φ₀ at the barrier obeys (2/(π·Ks)) dφ₀/ds = eU/π + F, with time s and mean barrier force F = −2J. The current is (e/π) dφ₀/ds.

For any barrier and weak interaction, al = [W(0) − W(2kF)]/(2πvF), with W the pair potential's Fourier transform and kF, vF the Fermi wave number and velocity. The flow parameter is ls = ln(D/E), with cutoff D and E now the electron's energy from the Fermi level. P0 is the bare transmission probability and Pl its value at ls.
-/

open Real

namespace ConductanceAndTransmissionOfABarrier

/-- For positive Ks and fs, the weak-barrier conductance in units of e²/h, written as the equation of motion gives it, 2·(π·Ks/2)·(1/π − 2·Ks·fs/(2π)), equals Ks − Ks²·fs. -/
theorem weak_barrier_conductance_simplifies (Ks fs : ℝ) (hKs : 0 < Ks) (hfs : 0 < fs) :
    2 * (π * Ks / 2) * (1 / π - 2 * Ks * fs / (2 * π)) = Ks - Ks ^ 2 * fs := by
  field_simp

/-- For positive ls, al and P0 and a nonzero denominator, the transmission Pl = P0·exp(−2·al·ls)/(1 − P0 + P0·exp(−2·al·ls)) has the derivative −2·al·Pl·(1 − Pl) with respect to ls. -/
theorem transmission_formula_satisfies_flow_equation (ls al P0 Pl : ℝ) (hls : 0 < ls) (hal : 0 < al) (hP0 : 0 < P0)
    (hne : 1 - P0 + P0 * exp ((-2) * al * ls) ≠ 0)
    (ePl : Pl = P0 * exp ((-2) * al * ls) / (1 - P0 + P0 * exp ((-2) * al * ls))) :
    deriv (fun ls ↦ P0 * exp ((-2) * al * ls) / (1 - P0 + P0 * exp ((-2) * al * ls))) ls = (-2) * al * Pl * (1 - Pl) := by
  subst ePl
  have hder : HasDerivAt (fun ls ↦ P0 * exp ((-2) * al * ls) / (1 - P0 + P0 * exp ((-2) * al * ls))) _ ls :=
    (((hasDerivAt_id' _).const_mul ((-2) * al)).exp.const_mul P0).fun_div ((((hasDerivAt_id' _).const_mul ((-2) * al)).exp.const_mul P0).const_add (1 - P0)) hne
  rw [hder.deriv]
  grind

end ConductanceAndTransmissionOfABarrier
